import Mathlib

/-!
# Screened trial energy of an atom from the first two coefficients of the 1/Z series

Nonrelativistic electrons move around a fixed point nucleus of charge Z, treated as a continuous positive parameter, in atomic units. Scaling the coordinates by Z gives the Hamiltonian Z²(H₀ + lam·W), where lam = 1/Z, H₀ is a sum of hydrogen Hamiltonians and W is the scaled electron repulsion. The lowest state of a symmetry sector has energy E₀Z² + E₁Z + …. The theorems use p = −E₀ > 0 and q = E₁ > 0; σ = q/(2p) is the screening constant.

The trial function is the normalised zeroth-order wave function with its coordinates multiplied by a scale factor eta > 0. In units of Z² hartree, its kinetic energy is p·eta², its nuclear attraction −2p·eta and its electron repulsion lam·q·eta. These expressions are taken as given. The scale eta = 1 − σ/Z is positive for Z > σ.
-/

open Real

namespace ScreenedTrialEnergyOfAnAtom

/-- At eta = 1 − lam·σ, the derivative with respect to eta of the scaled kinetic energy plus electron repulsion of the trial function equals 2p, the opposite of the slope −2p of its scaled nuclear attraction. -/
theorem kinetic_plus_repulsion_slope_at_screened_scale (lam p q : ℝ) (hlam : 0 < lam) (hp : 0 < p) (hq : 0 < q) :
    deriv (fun eta ↦ p * eta ^ 2 + lam * q * eta) (1 - lam * q / (2 * p)) = 2 * p := by
  have hder : HasDerivAt (fun eta ↦ p * eta ^ 2 + lam * q * eta) _ (1 - lam * q / (2 * p)) :=
    (((hasDerivAt_id' _).fun_pow 2).const_mul p).fun_add ((hasDerivAt_id' _).const_mul (lam * q))
  rw [hder.deriv]
  grind

/-- At eta = 1 − σ/Z, the trial energy in hartree equals −pZ² + qZ − pσ², that is E₀Z² + E₁Z + E₀σ². -/
theorem trial_energy_at_screened_scale (Z p q : ℝ) (hZ : 0 < Z) (hp : 0 < p) (hq : 0 < q) :
    Z ^ 2 * (p * (1 - q / (2 * p * Z)) ^ 2 + ((-2) * p + q / Z) * (1 - q / (2 * p * Z))) = (-p) * Z ^ 2 + q * Z - p * (q / (2 * p)) ^ 2 := by
  field_simp
  ring

/-- Z times the derivative with respect to Z of the screened trial energy −p(Z − σ)² equals −2pZ² + qZ, which is the nuclear attraction of the trial function at eta = 1 − σ/Z. -/
theorem charge_times_derivative_of_screened_energy (Z p q : ℝ) (hZ : 0 < Z) (hp : 0 < p) (hq : 0 < q) :
    Z * deriv (fun Z ↦ (-p) * (Z - q / (2 * p)) ^ 2) Z = (-2) * p * Z ^ 2 + q * Z := by
  have hder : HasDerivAt (fun Z ↦ (-p) * (Z - q / (2 * p)) ^ 2) _ Z :=
    (((hasDerivAt_id' _).sub_const (q / (2 * p))).fun_pow 2).const_mul (-p)
  rw [hder.deriv]
  grind

/-- The electron repulsion q(Z − σ) of the trial function at eta = 1 − σ/Z equals qZ − 2pσ², that is E₁Z + 2E₀σ². -/
theorem trial_repulsion_expanded_in_charge (Z p q : ℝ) (hZ : 0 < Z) (hp : 0 < p) (hq : 0 < q) :
    q * (Z - q / (2 * p)) = q * Z - 2 * p * (q / (2 * p)) ^ 2 := by
  field_simp

end ScreenedTrialEnergyOfAnAtom
